import Mathlib

/-!
# Floating-gate memory cell: charge balance and measurement errors

A floating gate at voltage vfg holds charge qq. Its constant capacitances to control gate, drain, source and body are c1, c2, c3, c4, with sum ctot; these electrodes are at voltages b1, b2, b3, b4.

At fixed drain voltage, the erased cell carries a low and a high current at control-gate voltages z1 and z2. An otherwise identical transistor with contacted floating gate carries them at gate voltages x1 and x2. Equal currents mean equal floating-gate voltages, so the control-gate coupling ratio c1/ctot is fG = (x2 − x1)/(z2 − z1).

After programming, the low current needs control-gate voltage zp. The stored charge has then changed by fQ = −kk·(zp − z1)/th, where th is the thickness of the parallel-plate oxide below the control gate and kk its permittivity times its area. Errors are independent, with standard uncertainties sg for z1 and zp and sh for th; kk is error-free.
-/

open Real

namespace FloatingGateMemoryCellChargeBalance

/-- If the floating-gate voltage is the capacitance-weighted sum of the electrode voltages plus the stored charge, all divided by the total capacitance, then the charges on the four capacitances add up to the stored charge. The electrode voltages and the stored charge are taken as positive. -/
theorem floating_gate_voltage_satisfies_charge_balance (c1 c2 c3 c4 b1 b2 b3 b4 qq ctot vfg : ℝ) (hc1 : 0 < c1) (hc2 : 0 < c2) (hc3 : 0 < c3)
    (hc4 : 0 < c4) (hb1 : 0 < b1) (hb2 : 0 < b2) (hb3 : 0 < b3) (hb4 : 0 < b4) (hqq : 0 < qq)
    (ectot : ctot = c1 + c2 + c3 + c4)
    (evfg : vfg = (c1 * b1 + c2 * b2 + c3 * b3 + c4 * b4 + qq) / ctot) :
    c1 * (vfg - b1) + c2 * (vfg - b2) + c3 * (vfg - b3) + c4 * (vfg - b4) = qq := by
  subst evfg ectot
  field_simp
  ring

/-- The squared partial derivatives of the coupling ratio fG with respect to the four voltage readings x1, x2, z1 and z2 add up to 2(1 + fG²)/(z2 − z1)². -/
theorem sum_sq_derivs_coupling_ratio (x1 x2 z1 z2 fG : ℝ) (hx1 : 0 < x1) (hx2 : 0 < x2) (hz1 : 0 < z1) (hz2 : 0 < z2)
    (hne : z2 - z1 ≠ 0) (hne1 : (z2 - z1) ^ 2 ≠ 0) (efG : fG = (x2 - x1) / (z2 - z1)) :
    (deriv (fun x1 ↦ (x2 - x1) / (z2 - z1)) x1) ^ 2 + (deriv (fun x2 ↦ (x2 - x1) / (z2 - z1)) x2) ^ 2 + (deriv (fun z1 ↦ (x2 - x1) / (z2 - z1)) z1) ^ 2 + (deriv (fun z2 ↦ (x2 - x1) / (z2 - z1)) z2) ^ 2 = 2 * (1 + fG ^ 2) / (z2 - z1) ^ 2 := by
  subst efG
  have hder1 : HasDerivAt (fun x1 ↦ (x2 - x1) / (z2 - z1)) _ x1 :=
    ((hasDerivAt_id' _).const_sub x2).div_const (z2 - z1)
  have hder2 : HasDerivAt (fun x2 ↦ (x2 - x1) / (z2 - z1)) _ x2 :=
    ((hasDerivAt_id' _).sub_const x1).div_const (z2 - z1)
  have hder3 : HasDerivAt (fun z1 ↦ (x2 - x1) / (z2 - z1)) _ z1 :=
    (hasDerivAt_const _ (x2 - x1)).fun_div ((hasDerivAt_id' _).const_sub z2) hne
  have hder4 : HasDerivAt (fun z2 ↦ (x2 - x1) / (z2 - z1)) _ z2 :=
    (hasDerivAt_const _ (x2 - x1)).fun_div ((hasDerivAt_id' _).sub_const z1) hne
  rw [hder1.deriv, hder2.deriv, hder3.deriv, hder4.deriv]
  field_simp
  ring

/-- The first-order variance of the charge change fQ, divided by fQ², is the sum of a voltage term 2sg²/(zp − z1)² and an oxide-thickness term sh²/th². -/
theorem relative_variance_of_charge_change (z1 kk zp th sg sh fQ : ℝ) (hz1 : 0 < z1) (hkk : 0 < kk) (hzp : 0 < zp) (hth : 0 < th)
    (hsg : 0 < sg) (hsh : 0 < sh) (hne : fQ ^ 2 ≠ 0) (hne1 : (zp - z1) ^ 2 ≠ 0)
    (efQ : fQ = (-kk) * (zp - z1) / th) :
    ((deriv (fun zp ↦ (-kk) * (zp - z1) / th) zp) ^ 2 * sg ^ 2 + (deriv (fun z1 ↦ (-kk) * (zp - z1) / th) z1) ^ 2 * sg ^ 2 + (deriv (fun th ↦ (-kk) * (zp - z1) / th) th) ^ 2 * sh ^ 2) / fQ ^ 2 = 2 * sg ^ 2 / (zp - z1) ^ 2 + sh ^ 2 / th ^ 2 := by
  subst efQ
  have hder1 : HasDerivAt (fun zp ↦ (-kk) * (zp - z1) / th) _ zp :=
    (((hasDerivAt_id' _).sub_const z1).const_mul (-kk)).div_const th
  have hder2 : HasDerivAt (fun z1 ↦ (-kk) * (zp - z1) / th) _ z1 :=
    (((hasDerivAt_id' _).const_sub zp).const_mul (-kk)).div_const th
  have hder3 : HasDerivAt (fun th ↦ (-kk) * (zp - z1) / th) _ th :=
    (hasDerivAt_const _ ((-kk) * (zp - z1))).fun_div (hasDerivAt_id' _) (by positivity)
  rw [hder1.deriv, hder2.deriv, hder3.deriv]
  grind

end FloatingGateMemoryCellChargeBalance
